import Mathlib

/-!
# Fluorine cleaning of an oxide film through a growing residue: crossover depth and timing errors

Fluorine atoms remove a planar aluminium-containing silicon oxide film: SiF₄ leaves, AlF₃ stays as porous residue. Fluorine diffuses through the residue quasi-steadily, without loss, and reacts in first order at the buried oxide. The outer fluorine density nn, attack velocity kk, effective residue diffusivity DD and residue thickness per consumed depth ff are constant. x is the consumed depth (in the first theorem, the aluminium cation fraction).

Clearing time divided by thickness is y = aa+bb·x, with aa = sN/(nn·kk) and bb = sN·ff/(2·nn·DD), where s counts fluorine atoms consumed per cation and N is the cation density. The crossover depth is z = aa/bb = 2·DD/(ff·kk). Two films of thicknesses xa and xa+d give y₁ = bb·(z+xa) and y₂ = bb·(z+xa+d). Timing errors multiply these by p and q respectively (each 1 plus the relative error). All variables are positive.
-/

open Real

namespace FluorineCleaningOfAnOxideFilm

/-- With an aluminium cation fraction x, four fluorine atoms per silicon and three per aluminium average to 4 − x per cation. -/
theorem mean_fluorine_atoms_per_cation (x : ℝ) (hx : 0 < x) :
    4 * (1 - x) + 3 * x = 4 - x := by
  ring

/-- For the fluorine density nn/(1 + kk·ff·x/DD) at the buried oxide surface, the diffusive flux through the residue of thickness ff·x equals the first-order reaction flux. -/
theorem diffusive_flux_eq_reaction_flux (x kk DD ff nn : ℝ) (hx : 0 < x) (hkk : 0 < kk) (hDD : 0 < DD) (hff : 0 < ff)
    (hnn : 0 < nn) :
    DD * (nn - nn / (1 + kk * ff * x / DD)) / (ff * x) = kk * nn / (1 + kk * ff * x / DD) := by
  field_simp
  ring

/-- The reaction flux at the buried-surface density nn/(1 + kk·ff·x/DD) equals the outer density nn divided by the sum of the reaction resistance 1/kk and the diffusion resistance ff·x/DD. -/
theorem reaction_flux_as_series_resistances (x kk DD ff nn : ℝ) (hx : 0 < x) (hkk : 0 < kk) (hDD : 0 < DD) (hff : 0 < ff)
    (hnn : 0 < nn) :
    kk * nn / (1 + kk * ff * x / DD) = nn / (1 / kk + ff * x / DD) := by
  field_simp

/-- At the depth x = 2·DD/(ff·kk), the linear term x/kk and the parabolic term ff·x²/(2·DD) of the clearing law are equal. -/
theorem linear_and_parabolic_terms_equal_at_crossover (kk DD ff : ℝ) (hkk : 0 < kk) (hDD : 0 < DD) (hff : 0 < ff) :
    2 * DD / (ff * kk) / kk - ff * (2 * DD / (ff * kk)) ^ 2 / (2 * DD) = 0 := by
  field_simp
  ring

/-- At the crossover depth 2·DD/(ff·kk), the fluorine flux is one third of its initial value nn·kk. -/
theorem flux_at_crossover_is_third_of_initial (kk DD ff nn : ℝ) (hkk : 0 < kk) (hDD : 0 < DD) (hff : 0 < ff) (hnn : 0 < nn) :
    nn / (1 / kk + ff * (2 * DD / (ff * kk)) / DD) = nn * kk / 3 := by
  field_simp
  ring

/-- If the time-to-thickness ratios y₁ and y₂ at thicknesses xa and xa + d lie on the line aa + bb·x, then ((xa + d)·y₁ − xa·y₂)/d is the intercept aa. -/
theorem intercept_from_two_films (aa bb xa d : ℝ) (haa : 0 < aa) (hbb : 0 < bb) (hxa : 0 < xa) (hd : 0 < d) :
    ((xa + d) * (aa + bb * xa) - xa * (aa + bb * (xa + d))) / d = aa := by
  field_simp
  ring

/-- If the time-to-thickness ratios y₁ and y₂ at thicknesses xa and xa + d lie on the line aa + bb·x, then (y₂ − y₁)/d is the slope bb. -/
theorem slope_from_two_films (aa bb xa d : ℝ) (haa : 0 < aa) (hbb : 0 < bb) (hxa : 0 < xa) (hd : 0 < d) :
    (aa + bb * (xa + d) - (aa + bb * xa)) / d = bb := by
  field_simp
  ring

/-- The derivative of the inferred intercept with respect to the thin film's timing factor p, divided by the true intercept bb·z, is (xa + d)(z + xa)/(z·d). -/
theorem intercept_sensitivity_to_thin_film_time (z bb xa d p q : ℝ) (hz : 0 < z) (hbb : 0 < bb) (hxa : 0 < xa) (hd : 0 < d) (hp : 0 < p)
    (hq : 0 < q) :
    deriv (fun p ↦ ((xa + d) * p * bb * (z + xa) - xa * q * bb * (z + xa + d)) / d) p / (bb * z) = (xa + d) * (z + xa) / (z * d) := by
  have hder : HasDerivAt (fun p ↦ ((xa + d) * p * bb * (z + xa) - xa * q * bb * (z + xa + d)) / d) _ p :=
    (((((hasDerivAt_id' _).const_mul (xa + d)).mul_const bb).mul_const (z + xa)).sub_const (xa * q * bb * (z + xa + d))).div_const d
  rw [hder.deriv]
  field_simp

/-- The derivative of the inferred intercept with respect to the thick film's timing factor q, divided by the true intercept bb·z, is −xa·(z + xa + d)/(z·d). -/
theorem intercept_sensitivity_to_thick_film_time (z bb xa d p q : ℝ) (hz : 0 < z) (hbb : 0 < bb) (hxa : 0 < xa) (hd : 0 < d) (hp : 0 < p)
    (hq : 0 < q) :
    deriv (fun q ↦ ((xa + d) * p * bb * (z + xa) - xa * q * bb * (z + xa + d)) / d) q / (bb * z) = (-xa) * (z + xa + d) / (z * d) := by
  have hder : HasDerivAt (fun q ↦ ((xa + d) * p * bb * (z + xa) - xa * q * bb * (z + xa + d)) / d) _ q :=
    (((((hasDerivAt_id' _).const_mul xa).mul_const bb).mul_const (z + xa + d)).const_sub ((xa + d) * p * bb * (z + xa))).div_const d
  rw [hder.deriv]
  field_simp

/-- The derivative of the inferred slope with respect to the thin film's timing factor p, divided by the true slope bb, is −(z + xa)/d. -/
theorem slope_sensitivity_to_thin_film_time (z bb xa d p q : ℝ) (hz : 0 < z) (hbb : 0 < bb) (hxa : 0 < xa) (hd : 0 < d) (hp : 0 < p)
    (hq : 0 < q) :
    deriv (fun p ↦ (q * bb * (z + xa + d) - p * bb * (z + xa)) / d) p / bb = (-(z + xa)) / d := by
  have hder : HasDerivAt (fun p ↦ (q * bb * (z + xa + d) - p * bb * (z + xa)) / d) _ p :=
    ((((hasDerivAt_id' _).mul_const bb).mul_const (z + xa)).const_sub (q * bb * (z + xa + d))).div_const d
  rw [hder.deriv]
  field_simp

/-- The derivative of the inferred slope with respect to the thick film's timing factor q, divided by the true slope bb, is (z + xa + d)/d. -/
theorem slope_sensitivity_to_thick_film_time (z bb xa d p q : ℝ) (hz : 0 < z) (hbb : 0 < bb) (hxa : 0 < xa) (hd : 0 < d) (hp : 0 < p)
    (hq : 0 < q) :
    deriv (fun q ↦ (q * bb * (z + xa + d) - p * bb * (z + xa)) / d) q / bb = (z + xa + d) / d := by
  have hder : HasDerivAt (fun q ↦ (q * bb * (z + xa + d) - p * bb * (z + xa)) / d) _ q :=
    ((((hasDerivAt_id' _).mul_const bb).mul_const (z + xa + d)).sub_const (p * bb * (z + xa))).div_const d
  rw [hder.deriv]
  field_simp

/-- The factor G = (1 + xa/z)(1 + z/(xa + d))/(1 − xa/(xa + d)), which multiplies the difference of the relative timing errors in the crossover depth's first-order relative error, exceeds 1 by (z² + 2·z·xa + xa·(xa + d))/(z·d). -/
theorem crossover_error_factor_minus_one (z xa d : ℝ) (hz : 0 < z) (hxa : 0 < xa) (hd : 0 < d) (hne : 1 - xa / (xa + d) ≠ 0) :
    (1 + xa / z) * (1 + z / (xa + d)) / (1 - xa / (xa + d)) - 1 = (z ^ 2 + 2 * z * xa + xa * (xa + d)) / (z * d) := by
  grind

end FluorineCleaningOfAnOxideFilm
